import Mathlib

/-!
# Pasty range of a lead-rich Pb–Sb model and recovery of its parameters

A lead-rich Pb–Sb alloy freezes in equilibrium at constant pressure. The model's liquidus and solidus are straight lines starting at lead's melting point. Compositions are in wt% antimony: x0 for the alloy, liq for the liquid, xe for the eutectic. The constant partition ratio q (0 < q < 1) is solid over liquid composition, f is the solid mass fraction, and mS is the magnitude of the negative liquidus slope, so the temperature lies mS·liq below lead's melting point.

The pasty range is the temperature where freezing starts minus that where it ends. It equals mS·x0·(1 − q)/q for x0 ≤ q·xe (rising branch) and mS·(xe − x0) for q·xe ≤ x0 < xe (falling branch). Two falling-branch alloys have compositions x2, x3 and pasty ranges d2, d3. Derivatives are taken with respect to d2 or d3, with the other range and both compositions fixed.
-/

open Real

namespace PastyRangeOfALeadRich

/-- The liquid composition x0/(1 − (1 − q)·f) satisfies the solute balance: the antimony in the solid and in the liquid adds up to x0. -/
theorem lever_rule_satisfies_solute_balance (f q x0 liq : ℝ) (hf : 0 < f) (hq : 0 < q) (hx0 : 0 < x0) (hne : 1 - (1 - q) * f ≠ 0)
    (eliq : liq = x0 / (1 - (1 - q) * f)) :
    f * q * liq + (1 - f) * liq = x0 := by
  subst eliq
  grind

/-- With the liquid composition given by the lever rule, the temperature drop from f = 0 to f = 1 is mS·x0·(1 − q)/q. -/
theorem pasty_range_on_rising_branch (q mS x0 : ℝ) (hq : 0 < q) (hmS : 0 < mS) (hx0 : 0 < x0) (hne : 1 - (1 - q) * 1 ≠ 0)
    (hne1 : 1 - (1 - q) * 0 ≠ 0) :
    mS * (x0 / (1 - (1 - q) * 1)) - mS * (x0 / (1 - (1 - q) * 0)) = mS * x0 * (1 - q) / q := by
  grind

/-- At the solubility limit, the composition q·xe, the rising-branch pasty range equals mS·xe·(1 − q). -/
theorem rising_branch_at_solubility_limit (q mS xe : ℝ) (hq : 0 < q) (hmS : 0 < mS) (hxe : 0 < xe) :
    mS * (q * xe) * (1 - q) / q = mS * xe * (1 - q) := by
  field_simp

/-- For two different compositions x2 and x3, the falling-branch pasty range at x2 minus that at x3, divided by x3 − x2, equals the liquidus slope magnitude mS. -/
theorem liquidus_slope_from_two_falling_branch_ranges (mS xe x2 x3 : ℝ) (hmS : 0 < mS) (hxe : 0 < xe) (hx2 : 0 < x2) (hx3 : 0 < x3)
    (hne : x3 - x2 ≠ 0) :
    (mS * (xe - x2) - mS * (xe - x3)) / (x3 - x2) = mS := by
  field_simp
  ring

/-- Dividing the falling-branch pasty range at x3 by mS and adding x3 gives the eutectic composition xe. -/
theorem eutectic_composition_from_falling_branch_range (mS xe x3 : ℝ) (hmS : 0 < mS) (hxe : 0 < xe) (hx3 : 0 < x3) :
    x3 + mS * (xe - x3) / mS = xe := by
  field_simp
  ring

/-- With a = mS·(1 − q)/q the slope of the rising branch, mS/(mS + a) equals the partition ratio q. -/
theorem partition_ratio_from_branch_slopes (q mS : ℝ) (hq : 0 < q) (hmS : 0 < mS) (hne : mS + mS * (1 - q) / q ≠ 0) :
    mS / (mS + mS * (1 - q) / q) = q := by
  field_simp
  ring

/-- For the inferred liquidus slope magnitude (d2 − d3)/(x3 − x2), the squares of the partial derivatives with respect to d2 and d3 sum to 2/(x3 − x2)². -/
theorem inferred_slope_sum_of_squared_sensitivities (x2 x3 d2 d3 : ℝ) (hx2 : 0 < x2) (hx3 : 0 < x3) (hd2 : 0 < d2) (hd3 : 0 < d3)
    (hne : x3 - x2 ≠ 0) (hne1 : (x3 - x2) ^ 2 ≠ 0) :
    (deriv (fun d2 ↦ (d2 - d3) / (x3 - x2)) d2) ^ 2 + (deriv (fun d3 ↦ (d2 - d3) / (x3 - x2)) d3) ^ 2 = 2 / (x3 - x2) ^ 2 := by
  have hder1 : HasDerivAt (fun d2 ↦ (d2 - d3) / (x3 - x2)) _ d2 :=
    ((hasDerivAt_id' _).sub_const d3).div_const (x3 - x2)
  have hder2 : HasDerivAt (fun d3 ↦ (d2 - d3) / (x3 - x2)) _ d3 :=
    ((hasDerivAt_id' _).const_sub d2).div_const (x3 - x2)
  rw [hder1.deriv, hder2.deriv]
  field_simp
  ring

/-- For the inferred eutectic composition x3 + d3/((d2 − d3)/(x3 − x2)), the squares of the partial derivatives with respect to d2 and d3 sum to (x3 − x2)²·(d2² + d3²)/(d2 − d3)⁴. -/
theorem inferred_eutectic_sum_of_squared_sensitivities (x2 x3 d2 d3 : ℝ) (hx2 : 0 < x2) (hx3 : 0 < x3) (hd2 : 0 < d2) (hd3 : 0 < d3)
    (hne : (d2 - d3) / (x3 - x2) ≠ 0) (hne1 : x3 - x2 ≠ 0) (hne2 : (d2 - d3) ^ 4 ≠ 0) :
    (deriv (fun d2 ↦ x3 + d3 / ((d2 - d3) / (x3 - x2))) d2) ^ 2 + (deriv (fun d3 ↦ x3 + d3 / ((d2 - d3) / (x3 - x2))) d3) ^ 2 = (x3 - x2) ^ 2 * (d2 ^ 2 + d3 ^ 2) / (d2 - d3) ^ 4 := by
  have hder1 : HasDerivAt (fun d2 ↦ x3 + d3 / ((d2 - d3) / (x3 - x2))) _ d2 :=
    ((hasDerivAt_const _ d3).fun_div (((hasDerivAt_id' _).sub_const d3).div_const (x3 - x2)) hne).const_add x3
  have hder2 : HasDerivAt (fun d3 ↦ x3 + d3 / ((d2 - d3) / (x3 - x2))) _ d3 :=
    ((hasDerivAt_id' _).fun_div (((hasDerivAt_id' _).const_sub d2).div_const (x3 - x2)) hne).const_add x3
  rw [hder1.deriv, hder2.deriv]
  field_simp
  ring

end PastyRangeOfALeadRich
